import Mathlib

/-!
# Apparent activation energy of acid-catalysed deprotection in a tBOC carbonate resist

In a tBOC carbonate resist film, acid binds reversibly to carbonate sites, and the protonated sites cleave slowly. Binding stays at equilibrium, the sites are in large excess over the acid, and the proton is returned after cleavage. The binding constant is v·exp(−d/t), with constant v.

Here t is RT, the gas constant times the temperature, d is the molar enthalpy of binding (of either sign), and g is the molar activation energy of the cleavage step. w is v times the density of uncleaved sites, and th is the bound fraction of the acid. A is the pre-exponential factor of cleavage times the total acid density. Es is the apparent activation energy, RT² times the temperature derivative of the logarithm of the cleavage rate per volume, at fixed site and acid densities.
-/

open Real

namespace ApparentActivationEnergyOfAcidCatalysed

/-- The apparent activation energy obtained from the cleavage rate equals the activation energy of the cleavage step plus the free fraction of the acid times the binding enthalpy. -/
theorem apparent_activation_energy_eq_barrier_add_free_fraction_mul_enthalpy (t w g A d th Es : ℝ) (ht : 0 < t) (hw : 0 < w) (hg : 0 < g) (hA : 0 < A)
    (eth : th = w * exp ((-d) / t) / (1 + w * exp ((-d) / t))) (eEs : Es = g + (1 - th) * d) :
    t ^ 2 * deriv (fun t ↦ log (A * exp ((-g) / t) * (w * exp ((-d) / t) / (1 + w * exp ((-d) / t))))) t = Es := by
  subst eEs eth
  have hder : HasDerivAt (fun t ↦ log (A * exp ((-g) / t) * (w * exp ((-d) / t) / (1 + w * exp ((-d) / t))))) _ t :=
    ((((hasDerivAt_const _ (-g)).fun_div (hasDerivAt_id' _) (by positivity)).exp.const_mul A).fun_mul ((((hasDerivAt_const _ (-d)).fun_div (hasDerivAt_id' _) (by positivity)).exp.const_mul w).fun_div ((((hasDerivAt_const _ (-d)).fun_div (hasDerivAt_id' _) (by positivity)).exp.const_mul w).const_add 1) (by positivity))).log (by positivity)
  rw [hder.deriv]
  field_simp
  ring

/-- The derivative of the apparent activation energy with respect to the logarithm of the site density is −th·(1 − th)·d. -/
theorem apparent_activation_energy_slope_in_log_site_density (t w g d th : ℝ) (ht : 0 < t) (hw : 0 < w) (hg : 0 < g)
    (eth : th = w * exp ((-d) / t) / (1 + w * exp ((-d) / t))) :
    w * deriv (fun w ↦ g + (1 - w * exp ((-d) / t) / (1 + w * exp ((-d) / t))) * d) w = (-th) * (1 - th) * d := by
  subst eth
  have hder : HasDerivAt (fun w ↦ g + (1 - w * exp ((-d) / t) / (1 + w * exp ((-d) / t))) * d) _ w :=
    (((((hasDerivAt_id' _).mul_const (exp ((-d) / t))).fun_div (((hasDerivAt_id' _).mul_const (exp ((-d) / t))).const_add 1) (by positivity)).const_sub 1).mul_const d).const_add g
  rw [hder.deriv]
  field_simp

/-- The derivative of the apparent activation energy with respect to t = RT, at fixed site density, is −th·(1 − th)·d²/t². -/
theorem apparent_activation_energy_slope_in_thermal_energy (t w g d th : ℝ) (ht : 0 < t) (hw : 0 < w) (hg : 0 < g)
    (eth : th = w * exp ((-d) / t) / (1 + w * exp ((-d) / t))) :
    deriv (fun t ↦ g + (1 - w * exp ((-d) / t) / (1 + w * exp ((-d) / t))) * d) t = (-th) * (1 - th) * d ^ 2 / t ^ 2 := by
  subst eth
  have hder : HasDerivAt (fun t ↦ g + (1 - w * exp ((-d) / t) / (1 + w * exp ((-d) / t))) * d) _ t :=
    ((((((hasDerivAt_const _ (-d)).fun_div (hasDerivAt_id' _) (by positivity)).exp.const_mul w).fun_div ((((hasDerivAt_const _ (-d)).fun_div (hasDerivAt_id' _) (by positivity)).exp.const_mul w).const_add 1) (by positivity)).const_sub 1).mul_const d).const_add g
  rw [hder.deriv]
  field_simp
  ring

/-- The derivative of the apparent activation energy with respect to the binding enthalpy, at fixed temperature and site density, is (1 − th)·(1 + th·d/t). -/
theorem apparent_activation_energy_slope_in_binding_enthalpy (t w g d th : ℝ) (ht : 0 < t) (hw : 0 < w) (hg : 0 < g)
    (eth : th = w * exp ((-d) / t) / (1 + w * exp ((-d) / t))) :
    deriv (fun d ↦ g + (1 - w * exp ((-d) / t) / (1 + w * exp ((-d) / t))) * d) d = (1 - th) * (1 + th * d / t) := by
  subst eth
  have hder : HasDerivAt (fun d ↦ g + (1 - w * exp ((-d) / t) / (1 + w * exp ((-d) / t))) * d) _ d :=
    ((((((hasDerivAt_id' _).fun_neg.div_const t).exp.const_mul w).fun_div ((((hasDerivAt_id' _).fun_neg.div_const t).exp.const_mul w).const_add 1) (by positivity)).const_sub 1).fun_mul (hasDerivAt_id' _)).const_add g
  rw [hder.deriv]
  field_simp
  ring

end ApparentActivationEnergyOfAcidCatalysed
